import Mathlib

/-!
# Sensitivity of the decay factor and the least spread to three recorded spreads

The Marzari–Vanderbilt spread of a single isolated band on a one-dimensional ring of k-points is lowered by steepest descent with a fixed step parameter. The initial phase error alternates in sign from point to point. The premise is that each step multiplies the excess of the spread over its least value Ω_min by the same factor s.

y0, y1 and y2 are the spreads (in units of length squared) after zero, one and two steps. From them follow s = (y1 − y2)/(y0 − y1) and Ω_min = y0 − (y0 − y1)²/(y0 − 2·y1 + y2). The theorems give partial derivatives of these two expressions, each with respect to one spread with the other two held fixed.
-/

open Real

namespace SensitivityOfTheDecayFactorAnd

/-- The derivative of the decay factor s with respect to the initial spread y0 is −(y1 − y2)/(y0 − y1)², which is −s/(y0 − y1). -/
theorem deriv_decay_factor_wrt_initial_spread (y0 y1 y2 : ℝ) (hy0 : 0 < y0) (hy1 : 0 < y1) (hy2 : 0 < y2) (hne : y0 - y1 ≠ 0)
    (hne1 : (y0 - y1) ^ 2 ≠ 0) :
    deriv (fun y0 ↦ (y1 - y2) / (y0 - y1)) y0 = (-(y1 - y2)) / (y0 - y1) ^ 2 := by
  have hder : HasDerivAt (fun y0 ↦ (y1 - y2) / (y0 - y1)) _ y0 :=
    (hasDerivAt_const _ (y1 - y2)).fun_div ((hasDerivAt_id' _).sub_const y1) hne
  rw [hder.deriv]
  ring

/-- The derivative of the decay factor s with respect to the spread y1 after one step is (1 + s)/(y0 − y1). -/
theorem deriv_decay_factor_wrt_spread_after_one_step (y0 y1 y2 : ℝ) (hy0 : 0 < y0) (hy1 : 0 < y1) (hy2 : 0 < y2) (hne : y0 - y1 ≠ 0) :
    deriv (fun y1 ↦ (y1 - y2) / (y0 - y1)) y1 = (1 + (y1 - y2) / (y0 - y1)) / (y0 - y1) := by
  have hder : HasDerivAt (fun y1 ↦ (y1 - y2) / (y0 - y1)) _ y1 :=
    ((hasDerivAt_id' _).sub_const y2).fun_div ((hasDerivAt_id' _).const_sub y0) hne
  rw [hder.deriv]
  field_simp
  ring

/-- The derivative of the least spread Ω_min with respect to the initial spread y0 is the square of (y1 − y2)/(y0 − 2·y1 + y2). -/
theorem deriv_least_spread_wrt_initial_spread (y0 y1 y2 : ℝ) (hy0 : 0 < y0) (hy1 : 0 < y1) (hy2 : 0 < y2) (hne : y0 - 2 * y1 + y2 ≠ 0)
    (hne1 : (y0 - 2 * y1 + y2) ^ 2 ≠ 0) :
    deriv (fun y0 ↦ y0 - (y0 - y1) ^ 2 / (y0 - 2 * y1 + y2)) y0 = (y1 - y2) ^ 2 / (y0 - 2 * y1 + y2) ^ 2 := by
  have hder : HasDerivAt (fun y0 ↦ y0 - (y0 - y1) ^ 2 / (y0 - 2 * y1 + y2)) _ y0 :=
    (hasDerivAt_id' _).fun_sub ((((hasDerivAt_id' _).sub_const y1).fun_pow 2).fun_div (((hasDerivAt_id' _).sub_const (2 * y1)).add_const y2) hne)
  rw [hder.deriv]
  grind

/-- The derivative of the least spread Ω_min with respect to the spread y1 after one step is −2 times the product of the two successive decreases, y0 − y1 and y1 − y2, divided by (y0 − 2·y1 + y2)². -/
theorem deriv_least_spread_wrt_spread_after_one_step (y0 y1 y2 : ℝ) (hy0 : 0 < y0) (hy1 : 0 < y1) (hy2 : 0 < y2) (hne : y0 - 2 * y1 + y2 ≠ 0)
    (hne1 : (y0 - 2 * y1 + y2) ^ 2 ≠ 0) :
    deriv (fun y1 ↦ y0 - (y0 - y1) ^ 2 / (y0 - 2 * y1 + y2)) y1 = (-2) * (y1 - y2) * (y0 - y1) / (y0 - 2 * y1 + y2) ^ 2 := by
  have hder : HasDerivAt (fun y1 ↦ y0 - (y0 - y1) ^ 2 / (y0 - 2 * y1 + y2)) _ y1 :=
    ((((hasDerivAt_id' _).const_sub y0).fun_pow 2).fun_div ((((hasDerivAt_id' _).const_mul 2).const_sub y0).add_const y2) hne).const_sub y0
  rw [hder.deriv]
  ring

/-- The derivative of the least spread Ω_min with respect to the spread y2 after two steps is the square of (y0 − y1)/(y0 − 2·y1 + y2). -/
theorem deriv_least_spread_wrt_spread_after_two_steps (y0 y1 y2 : ℝ) (hy0 : 0 < y0) (hy1 : 0 < y1) (hy2 : 0 < y2) (hne : y0 - 2 * y1 + y2 ≠ 0)
    (hne1 : (y0 - 2 * y1 + y2) ^ 2 ≠ 0) :
    deriv (fun y2 ↦ y0 - (y0 - y1) ^ 2 / (y0 - 2 * y1 + y2)) y2 = (y0 - y1) ^ 2 / (y0 - 2 * y1 + y2) ^ 2 := by
  have hder : HasDerivAt (fun y2 ↦ y0 - (y0 - y1) ^ 2 / (y0 - 2 * y1 + y2)) _ y2 :=
    ((hasDerivAt_const _ ((y0 - y1) ^ 2)).fun_div ((hasDerivAt_id' _).const_add (y0 - 2 * y1)) hne).const_sub y0
  rw [hder.deriv]
  ring

end SensitivityOfTheDecayFactorAnd
